import Mathlib

/-!
# Thermal desorption versus ion-impact removal: first-order error and crossover temperature

A surface with n_s sites per area and product coverage θ receives ions as a Poisson process of flux Γ. Each impact removes on average Y products, independently of flux and temperature at fixed coverage. Between impacts, products desorb independently at rate k_d = ν·exp(−E_d/(k_B·T)), with constant prefactor ν and barrier E_d. For a cell of area A, xs = k_d/(ΓA). A gap between impacts removes on average the fraction xs/(1+xs) of the products, or xs to first order. The first-order thermal yield per ion is n_s·θ·k_d/Γ.

Ts is the temperature T, and Es = E_d/k_B. In the temperature derivative, Cs = ν·n_s·θ/(ΓY), so the ratio of thermal to impact yield is Cs·exp(−Es/Ts). In the crossover theorems, g = Γ and instead Cs = ν·n_s·θ/Y. For L = log(Cs/g) > 0, the two yields are equal at the crossover temperature Es/L.
-/

open Real

namespace ThermalDesorptionVersusIonImpactRemoval

/-- The first-order desorbed fraction xs exceeds the gap-averaged fraction xs/(1+xs) by a relative amount xs/(1+xs), measured against the first-order value. -/
theorem relative_error_of_first_order_thermal_loss (xs : ℝ) (hxs : 0 < xs) :
    (xs - xs / (1 + xs)) / xs = xs / (1 + xs) := by
  field_simp
  ring

/-- The logarithm of the ratio of thermal to impact yield, Cs·exp(−Es/Ts), has derivative Es/Ts² with respect to the temperature Ts, at fixed Cs and Es. -/
theorem temperature_derivative_of_log_yield_ratio (Es Ts Cs : ℝ) (hEs : 0 < Es) (hTs : 0 < Ts) (hCs : 0 < Cs) :
    deriv (fun Ts ↦ log (Cs * exp ((-Es) / Ts))) Ts = Es / Ts ^ 2 := by
  have hder : HasDerivAt (fun Ts ↦ log (Cs * exp ((-Es) / Ts))) _ Ts :=
    (((hasDerivAt_const _ (-Es)).fun_div (hasDerivAt_id' _) (by positivity)).exp.const_mul Cs).log (by positivity)
  rw [hder.deriv]
  field_simp
  ring

/-- At fixed Es and Cs, the relative change of the crossover temperature Es/L per relative change of the ion flux g is 1/L, where L = log(Cs/g) is nonzero. -/
theorem crossover_temperature_log_sensitivity_to_flux (g Es Cs : ℝ) (hg : 0 < g) (hEs : 0 < Es) (hCs : 0 < Cs) (hne : Es / log (Cs / g) ≠ 0)
    (hne1 : log (Cs / g) ≠ 0) :
    g * deriv (fun g ↦ Es / log (Cs / g)) g / (Es / log (Cs / g)) = 1 / log (Cs / g) := by
  have hder : HasDerivAt (fun g ↦ Es / log (Cs / g)) _ g :=
    (hasDerivAt_const _ Es).fun_div (((hasDerivAt_const _ Cs).fun_div (hasDerivAt_id' _) (by positivity)).log (by positivity)) hne1
  rw [hder.deriv]
  field_simp
  ring

/-- At fixed Es and flux g, the relative change of the crossover temperature Es/L per relative change of Cs, which is proportional to the desorption prefactor ν, is −1/L, where L = log(Cs/g) is nonzero. -/
theorem crossover_temperature_log_sensitivity_to_prefactor (g Es Cs : ℝ) (hg : 0 < g) (hEs : 0 < Es) (hCs : 0 < Cs) (hne : Es / log (Cs / g) ≠ 0)
    (hne1 : log (Cs / g) ≠ 0) :
    Cs * deriv (fun Cs ↦ Es / log (Cs / g)) Cs / (Es / log (Cs / g)) = (-1) / log (Cs / g) := by
  have hder : HasDerivAt (fun Cs ↦ Es / log (Cs / g)) _ Cs :=
    (hasDerivAt_const _ Es).fun_div (((hasDerivAt_id' _).div_const g).log (by positivity)) hne1
  rw [hder.deriv]
  field_simp
  ring

end ThermalDesorptionVersusIonImpactRemoval
